import Mathlib

/-!
# Loss of dilute F atoms in an N₂ line and the pressure dependence of the delivered density

F atoms, dilute in N₂, pass through a round line in ideal-gas plug flow without axial diffusion, at uniform pressure p. Temperature, molar flow, inlet F fraction and loss coefficients are independent of p. The F density n, uniform over the cross-section, starts at n0; t is the time in the line. Wall loss has rate constant a = γv̄/d (γ: loss probability per collision, v̄: mean atomic speed, d: diameter). Recombination F + F + N₂ → F₂ + N₂ removes atoms at rate q·n², with q = 2k₃M (k₃: three-body coefficient counting events, M: gas density). The dimensionless pressure y is a times the transit time, which is proportional to p. The pressure-independent constant g is defined by q·n0/a = g·y². The outlet density is a pressure-independent factor times y·exp(−y)/(1 + g·y²·(1 − exp(−y))).
-/

open Real

namespace LossOfDiluteFAtomsIn

/-- The density n(t) = n0/(1 + q·n0·t) satisfies dn/dt = −q·n², the rate equation for three-body recombination alone. -/
theorem volume_loss_density_satisfies_rate_equation (t q n0 : ℝ) (ht : 0 < t) (hq : 0 < q) (hn0 : 0 < n0) :
    deriv (fun t ↦ n0 / (1 + q * n0 * t)) t = (-q) * (n0 / (1 + q * n0 * t)) ^ 2 := by
  have hder : HasDerivAt (fun t ↦ n0 / (1 + q * n0 * t)) _ t :=
    (hasDerivAt_const _ n0).fun_div (((hasDerivAt_id' _).const_mul (q * n0)).const_add 1) (by positivity)
  rw [hder.deriv]
  field_simp
  ring

/-- The density n(t) = n0·exp(−a·t)/(1 + (q·n0/a)·(1 − exp(−a·t))) satisfies dn/dt = −a·n − q·n², the rate equation for wall loss and recombination together. -/
theorem combined_loss_density_satisfies_rate_equation (t a q n0 : ℝ) (ht : 0 < t) (ha : 0 < a) (hq : 0 < q) (hn0 : 0 < n0)
    (hne : 1 + q * n0 / a * (1 - exp ((-a) * t)) ≠ 0) :
    deriv (fun t ↦ n0 * exp ((-a) * t) / (1 + q * n0 / a * (1 - exp ((-a) * t)))) t = (-a) * n0 * exp ((-a) * t) / (1 + q * n0 / a * (1 - exp ((-a) * t))) - q * (n0 * exp ((-a) * t) / (1 + q * n0 / a * (1 - exp ((-a) * t)))) ^ 2 := by
  have hder : HasDerivAt (fun t ↦ n0 * exp ((-a) * t) / (1 + q * n0 / a * (1 - exp ((-a) * t)))) _ t :=
    (((hasDerivAt_id' _).const_mul (-a)).exp.const_mul n0).fun_div (((((hasDerivAt_id' _).const_mul (-a)).exp.const_sub 1).const_mul (q * n0 / a)).const_add 1) hne
  rw [hder.deriv]
  field_simp

/-- With both losses, the logarithm of the scaled outlet density y·exp(−y)/(1 + g·y²·(1 − exp(−y))) has derivative (1 − y − g·y²·(1 + y − exp(−y)))/(y·(1 + g·y²·(1 − exp(−y)))) with respect to the dimensionless pressure y. -/
theorem log_derivative_of_outlet_density_in_pressure (y g : ℝ) (hy : 0 < y) (hg : 0 < g) (hne : 1 + g * y ^ 2 * (1 - exp (-y)) ≠ 0)
    (hne1 : y * (1 + g * y ^ 2 * (1 - exp (-y))) ≠ 0) :
    deriv (fun y ↦ log (y * exp (-y) / (1 + g * y ^ 2 * (1 - exp (-y))))) y = (1 - y - g * y ^ 2 * (1 + y - exp (-y))) / (y * (1 + g * y ^ 2 * (1 - exp (-y)))) := by
  have hder : HasDerivAt (fun y ↦ log (y * exp (-y) / (1 + g * y ^ 2 * (1 - exp (-y))))) _ y :=
    (((hasDerivAt_id' _).fun_mul (hasDerivAt_id' _).fun_neg.exp).fun_div (((((hasDerivAt_id' _).fun_pow 2).const_mul g).fun_mul ((hasDerivAt_id' _).fun_neg.exp.const_sub 1)).const_add 1) hne).log (by positivity)
  rw [hder.deriv]
  field_simp
  ring

end LossOfDiluteFAtomsIn
